import Mathlib

/-!
# Saturation voltage at forced gain in a two-site transistor model

A saturated npn transistor is modelled in steady state by two sites, the emitter and collector edges of the base, with bias-independent rates and no series resistance. Each site has equilibrium electron number n0. The Boltzmann law gives populations n0·u and n0·v, where u = exp(V_BE/V_T), v = exp(V_BC/V_T), and V_T is the thermal voltage. Electrons hop either way at rate W; the collector-edge excess recombines at rate G2. BF is the forward current gain, BR = W/G2 the reverse gain, and K = I_C/I_B the forced gain. For K < BF and strong base drive, the model gives the collector–emitter saturation voltage V_sat = V_T·ln[(1+(1+K)/BR)/(1−K/BF)], which is taken as given here. E1s and E2s are the values of exp(V_sat/V_T) at forced gains K1 and K2, and Ds = E2s·K2·(1+K1) − E1s·K1·(1+K2).
-/

open Real

namespace SaturationVoltageAtForcedGainIn

/-- The net hopping flow to the collector edge minus the recombination there equals W·n0·[X − (1 + G2/W)·Y], where X = u − 1 and Y = v − 1 are the scaled excess populations. -/
theorem collector_electron_flow_in_scaled_excesses (W G2 n0 u v : ℝ) (hW : 0 < W) (hG2 : 0 < G2) (hn0 : 0 < n0) (hu : 0 < u) (hv : 0 < v) :
    W * (n0 * u - n0 * v) - G2 * (n0 * v - n0) = W * n0 * (u - 1 - (1 + G2 / W) * (v - 1)) := by
  field_simp
  ring

/-- For K ≠ BF, the quotient of BF·(BR + 1 + K) and BR·(BF − K), the model's two scaled excesses without their common factor, equals (1 + (1 + K)/BR)/(1 − K/BF). -/
theorem excess_ratio_in_terms_of_gains (BF BR K : ℝ) (hBF : 0 < BF) (hBR : 0 < BR) (hK : 0 < K) (hne : BR * (BF - K) ≠ 0)
    (hne1 : 1 - K / BF ≠ 0) :
    BF * (BR + 1 + K) / (BR * (BF - K)) = (1 + (1 + K) / BR) / (1 - K / BF) := by
  field_simp
  ring

/-- At fixed BR and K, with K ≠ BF, BF times the derivative of the formula for V_sat/V_T with respect to BF equals −K/(BF − K). -/
theorem saturation_voltage_sensitivity_to_forward_gain (BF BR K : ℝ) (hBF : 0 < BF) (hBR : 0 < BR) (hK : 0 < K) (hne : 1 - K / BF ≠ 0)
    (hne1 : BF - K ≠ 0) :
    BF * deriv (fun BF ↦ log ((1 + (1 + K) / BR) / (1 - K / BF))) BF = (-K) / (BF - K) := by
  have hder : HasDerivAt (fun BF ↦ log ((1 + (1 + K) / BR) / (1 - K / BF))) _ BF :=
    ((hasDerivAt_const _ (1 + (1 + K) / BR)).fun_div (((hasDerivAt_const _ K).fun_div (hasDerivAt_id' _) (by positivity)).const_sub 1) hne).log (by positivity)
  rw [hder.deriv]
  field_simp
  ring

/-- If E1s and E2s obey the saturation formula at positive forced gains K1 and K2, both different from BF, and Ds ≠ 0, then the inverse forward gain 1/BF equals [(E2s − 1)(1 + K1) − (E1s − 1)(1 + K2)]/Ds. -/
theorem inverse_forward_gain_from_two_saturation_voltages (BF BR K1 K2 E1s E2s Ds : ℝ) (hBF : 0 < BF) (hBR : 0 < BR) (hK1 : 0 < K1) (hK2 : 0 < K2)
    (hne : 1 - K1 / BF ≠ 0) (hne1 : 1 - K2 / BF ≠ 0) (hne2 : Ds ≠ 0)
    (eE1s : E1s = (1 + (1 + K1) / BR) / (1 - K1 / BF))
    (eE2s : E2s = (1 + (1 + K2) / BR) / (1 - K2 / BF))
    (eDs : Ds = E2s * K2 * (1 + K1) - E1s * K1 * (1 + K2)) :
    ((E2s - 1) * (1 + K1) - (E1s - 1) * (1 + K2)) / Ds = 1 / BF := by
  subst eDs eE2s eE1s
  grind

/-- If E1s and E2s obey the saturation formula at positive forced gains K1 and K2, both different from BF, and Ds ≠ 0, then the inverse reverse gain 1/BR equals [E2s·K2·(E1s − 1) − E1s·K1·(E2s − 1)]/Ds. -/
theorem inverse_reverse_gain_from_two_saturation_voltages (BF BR K1 K2 E1s E2s Ds : ℝ) (hBF : 0 < BF) (hBR : 0 < BR) (hK1 : 0 < K1) (hK2 : 0 < K2)
    (hne : 1 - K1 / BF ≠ 0) (hne1 : 1 - K2 / BF ≠ 0) (hne2 : Ds ≠ 0)
    (eE1s : E1s = (1 + (1 + K1) / BR) / (1 - K1 / BF))
    (eE2s : E2s = (1 + (1 + K2) / BR) / (1 - K2 / BF))
    (eDs : Ds = E2s * K2 * (1 + K1) - E1s * K1 * (1 + K2)) :
    (E2s * K2 * (E1s - 1) - E1s * K1 * (E2s - 1)) / Ds = 1 / BR := by
  subst eDs eE2s eE1s
  grind

end SaturationVoltageAtForcedGainIn
